import Mathlib

/-!
# Anderson level: particle–hole symmetry and the slope of the Kohn–Sham potential at half filling

A single level with gate-set energy va and charging energy Us couples equally to two wide-band leads at zero temperature and zero magnetic field (Anderson model). Energies are measured from the Fermi level; gs is the level's half-width without interaction. The spin-up and spin-down occupations are na and nb, ns is the occupation of one spin, and Ns is the total occupation.

The least lead-plus-coupling energy of one spin at occupation ns, measured from its minimum, is t(ns) = −(gs/π) ln sin(π·ns). The noninteracting Kohn–Sham level reproducing Ns has energy v_s = gs·cot(π·Ns/2), and the Hartree-exchange-correlation potential is v_Hxc = v_s − va. Half filling, Ns = 1, occurs at va = −Us/2. The charge susceptibility there is taken as given, dNs/dva = −2·rs/(π·gs), with a dimensionless factor rs > 0. To first order in Ns − 1, therefore, va = −Us/2 − π·gs·(Ns − 1)/(2·rs).
-/

open Real

namespace AndersonLevelParticleHoleSymmetryAnd

/-- Replacing the occupations na and nb by 1 − na and 1 − nb in the energy va·(na + nb) + Us·na·nb gives the same expression with level energy −va − Us, plus the constant 2·va + Us. -/
theorem particle_hole_transform_of_level_energy (Us va na nb : ℝ) (hUs : 0 < Us) :
    va * (2 - na - nb) + Us * (1 - na) * (1 - nb) = ((-va) - Us) * (na + nb) + Us * na * nb + 2 * va + Us := by
  ring

/-- Where sin(π·ns) ≠ 0, the derivative of the one-spin energy t(ns) = −(gs/π) ln sin(π·ns) with respect to the occupation ns is −gs·cot(π·ns). -/
theorem derivative_of_one_spin_energy (gs ns : ℝ) (hgs : 0 < gs) (hns : 0 < ns) (hne : sin (π * ns) ≠ 0) :
    deriv (fun ns ↦ (-gs) / π * log (sin (π * ns))) ns = (-gs) * cos (π * ns) / sin (π * ns) := by
  have hder : HasDerivAt (fun ns ↦ (-gs) / π * log (sin (π * ns))) _ ns :=
    (((hasDerivAt_id' _).const_mul π).sin.log hne).const_mul ((-gs) / π)
  rw [hder.deriv]
  field_simp

/-- The derivative of the Kohn–Sham level energy gs·cot(π·Ns/2) with respect to Ns is −π·gs/2 at Ns = 1. -/
theorem kohn_sham_level_slope_at_half_filling (gs : ℝ) (hgs : 0 < gs) (hne : sin (π * 1 / 2) ≠ 0) :
    deriv (fun Ns ↦ gs * cos (π * Ns / 2) / sin (π * Ns / 2)) 1 = (-π) * gs / 2 := by
  have hder : HasDerivAt (fun Ns ↦ gs * cos (π * Ns / 2) / sin (π * Ns / 2)) _ 1 :=
    ((((hasDerivAt_id' _).const_mul π).div_const 2).cos.const_mul gs).fun_div (((hasDerivAt_id' _).const_mul π).div_const 2).sin (by positivity)
  rw [hder.deriv]
  simp
  ring

/-- With the gate energy linearised about half filling, v_Hxc is gs·cot(π·Ns/2) + Us/2 + π·gs·(Ns − 1)/(2·rs). Its derivative with respect to Ns at Ns = 1 is (π·gs/2)·(1/rs − 1). -/
theorem hxc_potential_slope_at_half_filling (gs Us rs : ℝ) (hgs : 0 < gs) (hUs : 0 < Us) (hrs : 0 < rs) (hne : sin (π * 1 / 2) ≠ 0) :
    deriv (fun Ns ↦ gs * cos (π * Ns / 2) / sin (π * Ns / 2) + Us / 2 + π * gs * (Ns - 1) / (2 * rs)) 1 = π * gs / 2 * (1 / rs - 1) := by
  have hder : HasDerivAt (fun Ns ↦ gs * cos (π * Ns / 2) / sin (π * Ns / 2) + Us / 2 + π * gs * (Ns - 1) / (2 * rs)) _ 1 :=
    ((((((hasDerivAt_id' _).const_mul π).div_const 2).cos.const_mul gs).fun_div (((hasDerivAt_id' _).const_mul π).div_const 2).sin (by positivity)).add_const (Us / 2)).fun_add ((((hasDerivAt_id' _).sub_const 1).const_mul (π * gs)).div_const (2 * rs))
  rw [hder.deriv]
  simp
  ring

end AndersonLevelParticleHoleSymmetryAnd
